import Mathlib

/-!
# Steady recession of borosilicate glass in steam

A thick glass of B₂O₃ and SiO₂ units recedes steadily in steam, losing boron and silicon as hydroxide vapours. Both units have the same molar volume, and their interdiffusion coefficient d is constant. At depth z below the moving surface, the mole fraction of B₂O₃ is X; it is y at the surface and x deep in the glass. The recession speed is v.

The surface mixture is ideal and in equilibrium with the vapours, so the boron flux is proportional to √y and the silicon flux to 1 − y. The symbol s is √y in the steady state. The parameter q is the boron flux from pure B₂O₃ divided by the silicon flux from pure SiO₂ and by the bulk atomic ratio of boron to silicon.
-/

open Real

namespace SteadyRecessionOfBorosilicateGlassIn

/-- With the exponential composition profile, glass motion and interdiffusion together carry B₂O₃ toward the surface at depth z with the same flux as the glass motion alone carries at bulk composition. -/
theorem exponential_profile_satisfies_steady_flux_balance (x y z v d X : ℝ) (hx : 0 < x) (hy : 0 < y) (hz : 0 < z) (hv : 0 < v) (hd : 0 < d)
    (eX : X = x + (y - x) * exp ((-v) * z / d)) :
    v * X + d * deriv (fun z ↦ x + (y - x) * exp ((-v) * z / d)) z = v * x := by
  subst eX
  have hder : HasDerivAt (fun z ↦ x + (y - x) * exp ((-v) * z / d)) _ z :=
    ((((hasDerivAt_id' _).const_mul (-v)).div_const d).exp.const_mul (y - x)).const_add x
  rw [hder.deriv]
  field_simp
  ring

/-- The square root of the steady surface mole fraction of B₂O₃, s = (√(q² + 4) − q)/2, has the derivative −s/√(q² + 4) with respect to q. -/
theorem deriv_sqrt_surface_fraction_wrt_q (q s : ℝ) (hq : 0 < q) (es : s = (√(q ^ 2 + 4) - q) / 2) :
    deriv (fun q ↦ (√(q ^ 2 + 4) - q) / 2) q = (-s) / √(q ^ 2 + 4) := by
  subst es
  have hder : HasDerivAt (fun q ↦ (√(q ^ 2 + 4) - q) / 2) _ q :=
    (((((hasDerivAt_id' _).fun_pow 2).add_const 4).sqrt (by positivity)).fun_sub (hasDerivAt_id' _)).div_const 2
  rw [hder.deriv]
  field_simp
  ring

end SteadyRecessionOfBorosilicateGlassIn
